import Mathlib

/-!
# Amine flux through air and a neutralised resist layer

Triethylamine from the air enters a methacrylate resist film and neutralises its immobile photoacid immediately and irreversibly. A plane front at depth x separates neutralised from acidic resist, and the dissolved amine concentration is zero there. The amine concentration in the air is cg. The flux from the air to the resist surface is hh times the difference between cg and the gas concentration at the surface, so hh is the transfer velocity. Just inside the surface, the dissolved concentration is kk times the gas concentration at the surface, where kk is the partition coefficient. In the neutralised layer the amine has diffusivity dd and a quasi-steady, linear concentration profile. The gas concentration at the surface is written as cg · hh · x / (hh · x + dd · kk). All five quantities are positive.
-/

open Real

namespace AmineFluxThroughAirAndA

/-- With the given gas concentration at the surface, the amine flux from the air to the resist equals cg divided by the sum of the air resistance 1/hh and the layer resistance x/(dd · kk). -/
theorem air_flux_eq_series_resistance_flux (x hh dd kk cg : ℝ) (hx : 0 < x) (hhh : 0 < hh) (hdd : 0 < dd) (hkk : 0 < kk)
    (hcg : 0 < cg) :
    hh * (cg - cg * hh * x / (hh * x + dd * kk)) = cg / (1 / hh + x / (dd * kk)) := by
  field_simp
  ring

/-- With the same gas concentration at the surface, the diffusive amine flux through the neutralised layer equals cg divided by the sum of the resistances 1/hh and x/(dd · kk). -/
theorem layer_flux_eq_series_resistance_flux (x hh dd kk cg : ℝ) (hx : 0 < x) (hhh : 0 < hh) (hdd : 0 < dd) (hkk : 0 < kk)
    (hcg : 0 < cg) :
    dd * kk * (cg * hh * x / (hh * x + dd * kk)) / x = cg / (1 / hh + x / (dd * kk)) := by
  field_simp
  ring

end AmineFluxThroughAirAndA
